import Mathlib

/-!
# A hydrogenic donor: two-energy partition sum and orbital size

A donor in a semiconductor binds at most one electron in a hydrogenic potential, under a single isotropic conduction band. Its ground level lies E_D below the band edge, and level n holds 2n² states, spin included. In the two-energy model, only levels 1 to 3 are kept and the excited ones are moved up to the band edge. The neutral donor then has 2 states at energy 0 and 8 + 18 = 26 states at energy E_D. The variable x is E_D/(kT), with k the Boltzmann constant and T the temperature.

For the size of a level, n is the principal quantum number, taken as a positive real number, ab is the effective Bohr radius, and r is the distance from the donor centre. The orbital considered is the one with the largest angular momentum quantum number in its level, n − 1. Its radial density is proportional to r²ⁿ exp(−2r/(n·ab)).
-/

open Real

namespace AHydrogenicDonorTwoEnergyPartition

/-- For x > 0, the negative derivative with respect to x of the logarithm of the partition sum 2 + 26 exp(−x) equals 26/(26 + 2 exp(x)), the probability that the neutral donor is excited in the two-energy model. -/
theorem neg_log_deriv_two_energy_partition_sum_eq_excited_probability (x : ℝ) (hx : 0 < x) :
    -deriv (fun x ↦ log (2 + 26 * exp (-x))) x = 26 / (26 + 2 * exp x) := by
  have hder : HasDerivAt (fun x ↦ log (2 + 26 * exp (-x))) _ x :=
    (((hasDerivAt_id' _).fun_neg.exp.const_mul 26).const_add 2).log (by positivity)
  rw [hder.deriv]
  simp only [Real.exp_add, Real.exp_sub, Real.exp_neg]
  field_simp
  ring

/-- The derivative with respect to r of the logarithm of the radial density, 2n log r − 2r/(n·ab) up to a constant, is zero at r = n²·ab. -/
theorem log_radial_density_stationary_at_n_sq_bohr_radius (n ab : ℝ) (hn : 0 < n) (hab : 0 < ab) :
    deriv (fun r ↦ 2 * n * log r - 2 * r / (n * ab)) (n ^ 2 * ab) = 0 := by
  have hder : HasDerivAt (fun r ↦ 2 * n * log r - 2 * r / (n * ab)) _ (n ^ 2 * ab) :=
    (((hasDerivAt_id' _).log (by positivity)).const_mul (2 * n)).fun_sub (((hasDerivAt_id' _).const_mul 2).div_const (n * ab))
  rw [hder.deriv]
  field_simp
  ring

end AHydrogenicDonorTwoEnergyPartition
